import Mathlib

/-!
# Lithium 1s²2p: scaling of the exchange integral and energies of a split core

Lithium 1s²2p is modelled nonrelativistically, in atomic units, by normalised 1s orbitals with exponents z(1+d) and z(1−d) and a 2p orbital with exponent η, around a fixed nucleus of charge Zs. For d = 0 the 1s–2p exchange integral is (28/3)·z·t⁵/(1+t)⁷, where t = η/z.

For the two core electrons alone, Dc is the expectation value of their Hamiltonian in the product of the 1s orbitals, and Xc is its matrix element between that product and the one with electrons swapped. S2 is the squared overlap of these orbitals. The singlet and triplet core energies are (Dc+Xc)/(1+S2) and (Dc−Xc)/(1−S2). Ec0 is the energy of the unsplit core (d = 0). Ecp and Ecm are expressions for the singlet and triplet energies measured from Ec0. The closed forms of Dc, Xc, S2 and Ec0 are premises.
-/

open Real

namespace LithiumSPScalingOfThe

/-- For a positive exponent ratio t, the factor t⁵/(1+t)⁷ of the 1s–2p exchange integral has the derivative t⁴(5−2t)/(1+t)⁸ with respect to t. -/
theorem deriv_exchange_integral_shape_factor (t : ℝ) (ht : 0 < t) :
    deriv (fun t ↦ t ^ 5 / (1 + t) ^ 7) t = t ^ 4 * (5 - 2 * t) / (1 + t) ^ 8 := by
  have hder : HasDerivAt (fun t ↦ t ^ 5 / (1 + t) ^ 7) _ t :=
    ((hasDerivAt_id' _).fun_pow 5).fun_div (((hasDerivAt_id' _).const_add 1).fun_pow 7) (by positivity)
  rw [hder.deriv]
  field_simp
  ring

/-- For positive d, z and Zs with 1+S2 ≠ 0, the singlet energy of the split core minus the energy of the unsplit core equals d²[z²(1−S2) − z(6−d²)/8]/(1+S2). -/
theorem singlet_split_core_energy_shift (d z Zs Dc Ec0 S2 Ecp Xc : ℝ) (hd : 0 < d) (hz : 0 < z) (hZs : 0 < Zs) (hne : 1 + S2 ≠ 0)
    (eDc : Dc = z ^ 2 * (1 + d ^ 2) - 2 * Zs * z + z * (1 - d ^ 2) * (5 - d ^ 2) / 8)
    (eEc0 : Ec0 = z ^ 2 - 2 * Zs * z + 5 * z / 8) (eS2 : S2 = (1 - d ^ 2) ^ 3)
    (eEcp : Ecp = d ^ 2 * (z ^ 2 * (1 - S2) - z * (6 - d ^ 2) / 8) / (1 + S2))
    (eXc : Xc = S2 * (z ^ 2 * (1 - d ^ 2) - 2 * Zs * z + 5 * z / 8)) :
    (Dc + Xc) / (1 + S2) - Ec0 = Ecp := by
  subst eXc eEcp eS2 eEc0 eDc
  field_simp
  ring

/-- For positive d, z and Zs with 1−S2 ≠ 0, the triplet energy of the split core minus the energy of the unsplit singlet core equals d²[z²(1+S2) − z(6−d²)/8]/(1−S2). -/
theorem triplet_split_core_energy_shift (d z Zs Dc Ec0 S2 Ecm Xc : ℝ) (hd : 0 < d) (hz : 0 < z) (hZs : 0 < Zs) (hne : 1 - S2 ≠ 0)
    (eDc : Dc = z ^ 2 * (1 + d ^ 2) - 2 * Zs * z + z * (1 - d ^ 2) * (5 - d ^ 2) / 8)
    (eEc0 : Ec0 = z ^ 2 - 2 * Zs * z + 5 * z / 8) (eS2 : S2 = (1 - d ^ 2) ^ 3)
    (eEcm : Ecm = d ^ 2 * (z ^ 2 * (1 + S2) - z * (6 - d ^ 2) / 8) / (1 - S2))
    (eXc : Xc = S2 * (z ^ 2 * (1 - d ^ 2) - 2 * Zs * z + 5 * z / 8)) :
    (Dc - Xc) / (1 - S2) - Ec0 = Ecm := by
  subst eXc eEcm eS2 eEc0 eDc
  field_simp
  ring

end LithiumSPScalingOfThe
